import Mathlib

/-!
# Centre and width of a gate line after a misaligned trim exposure: wrongly adding fields, correctly adding doses

A gate line is printed in positive resist with threshold dose Eth by two exposures that do not overlap in time. At position x, the phase-shifting mask delivers dose a·x² and the trim mask cc + b·(x − D)², with leakage cc and misalignment D. The doses add to H, a parabola with vertex position xc (the line centre) and minimum Hmin.

A wrong attempt instead adds the field amplitudes p = √a·x and q = √(cc + b·(x − D)²), assuming a > b. Its left and right edges xwm and xwp, where p + q equals −√Eth and +√Eth, solve quadratics with quarter-discriminants Qm and Qp, both Q0 at D = 0. Its line has centre xw and width Ww. These formulas are taken as given. Reversing the sign of p turns this centre into −xw(−D) and this width into Ww(−D).
-/

open Real

namespace CentreAndWidthOfAGate

/-- In the wrong attempt that adds fields, the mean of the two edges is xw = −(b·D + (√Qp + √Qm)/2)/(a − b). -/
theorem wrong_centre_is_mean_of_wrong_edges (a b cc Eth D Qm Qp xw xwm xwp : ℝ) (ha : 0 < a) (hb : 0 < b) (hcc : 0 < cc)
    (hEth : 0 < Eth) (hD : 0 < D) (hne : a - b ≠ 0)
    (eQm : Qm = b * (√Eth + √a * D) ^ 2 + (a - b) * cc)
    (eQp : Qp = b * (√Eth - √a * D) ^ 2 + (a - b) * cc)
    (exw : xw = (-(b * D + (√Qp + √Qm) / 2)) / (a - b))
    (exwm : xwm = ((-√(a * Eth)) - b * D - √Qm) / (a - b))
    (exwp : xwp = (√(a * Eth) - b * D - √Qp) / (a - b)) :
    (xwp + xwm) / 2 = xw := by
  subst exwp exwm exw eQp eQm
  ring

/-- In the wrong attempt, the right edge minus the left edge is Ww = (2√(a·Eth) + √Qm − √Qp)/(a − b). -/
theorem wrong_width_is_difference_of_wrong_edges (a b cc Eth D Qm Qp Ww xwm xwp : ℝ) (ha : 0 < a) (hb : 0 < b) (hcc : 0 < cc)
    (hEth : 0 < Eth) (hD : 0 < D) (hne : a - b ≠ 0)
    (eQm : Qm = b * (√Eth + √a * D) ^ 2 + (a - b) * cc)
    (eQp : Qp = b * (√Eth - √a * D) ^ 2 + (a - b) * cc)
    (eWw : Ww = (2 * √(a * Eth) + √Qm - √Qp) / (a - b))
    (exwm : xwm = ((-√(a * Eth)) - b * D - √Qm) / (a - b))
    (exwp : xwp = (√(a * Eth) - b * D - √Qp) / (a - b)) :
    xwp - xwm = Ww := by
  subst exwp exwm eWw eQp eQm
  ring

/-- With the masks in register, the wrong centre formula reduces to −√Q0/(a − b), where Q0 = b·Eth + (a − b)·cc. -/
theorem wrong_centre_at_zero_misalignment (a b cc Eth Q0 : ℝ) (ha : 0 < a) (hb : 0 < b) (hcc : 0 < cc) (hEth : 0 < Eth)
    (hne : a - b ≠ 0) (eQ0 : Q0 = b * Eth + (a - b) * cc) :
    (-(b * 0 + (√(b * (√Eth - √a * 0) ^ 2 + (a - b) * cc) + √(b * (√Eth + √a * 0) ^ 2 + (a - b) * cc)) / 2)) / (a - b) = (-√Q0) / (a - b) := by
  subst eQ0
  grind

/-- With the masks in register, the wrong width formula reduces to 2√(a·Eth)/(a − b), which does not contain the leakage. -/
theorem wrong_width_at_zero_misalignment (a b cc Eth : ℝ) (ha : 0 < a) (hb : 0 < b) (hcc : 0 < cc) (hEth : 0 < Eth)
    (hne : a - b ≠ 0) :
    (2 * √(a * Eth) + √(b * (√Eth + √a * 0) ^ 2 + (a - b) * cc) - √(b * (√Eth - √a * 0) ^ 2 + (a - b) * cc)) / (a - b) = 2 * √(a * Eth) / (a - b) := by
  ring

/-- The mean of the wrong centres xw(D) and −xw(−D), which belong to the two signs of the phase-mask field, is −b·D/(a − b). -/
theorem wrong_centre_averaged_over_field_sign (a b cc Eth D Qm Qp xw : ℝ) (ha : 0 < a) (hb : 0 < b) (hcc : 0 < cc) (hEth : 0 < Eth)
    (hD : 0 < D) (hne : a - b ≠ 0) (eQm : Qm = b * (√Eth + √a * D) ^ 2 + (a - b) * cc)
    (eQp : Qp = b * (√Eth - √a * D) ^ 2 + (a - b) * cc)
    (exw : xw = (-(b * D + (√Qp + √Qm) / 2)) / (a - b)) :
    (xw - (-(b * (-D) + (√(b * (√Eth - √a * (-D)) ^ 2 + (a - b) * cc) + √(b * (√Eth + √a * (-D)) ^ 2 + (a - b) * cc)) / 2)) / (a - b)) / 2 = (-b) * D / (a - b) := by
  subst exw eQp eQm
  ring

/-- The mean of the wrong widths Ww(D) and Ww(−D), which belong to the two signs of the phase-mask field, is 2√(a·Eth)/(a − b). -/
theorem wrong_width_averaged_over_field_sign (a b cc Eth D Qm Qp Ww : ℝ) (ha : 0 < a) (hb : 0 < b) (hcc : 0 < cc) (hEth : 0 < Eth)
    (hD : 0 < D) (hne : a - b ≠ 0) (eQm : Qm = b * (√Eth + √a * D) ^ 2 + (a - b) * cc)
    (eQp : Qp = b * (√Eth - √a * D) ^ 2 + (a - b) * cc)
    (eWw : Ww = (2 * √(a * Eth) + √Qm - √Qp) / (a - b)) :
    (Ww + (2 * √(a * Eth) + √(b * (√Eth + √a * (-D)) ^ 2 + (a - b) * cc) - √(b * (√Eth - √a * (-D)) ^ 2 + (a - b) * cc)) / (a - b)) / 2 = 2 * √(a * Eth) / (a - b) := by
  subst eWw eQp eQm
  ring

/-- The squared sum of two real amplitudes, averaged over the two signs of the first, equals the sum of the separate doses p² + q². -/
theorem averaging_doses_over_field_sign_removes_cross_term (p q : ℝ) :
    ((p + q) ^ 2 + ((-p) + q) ^ 2) / 2 = p ^ 2 + q ^ 2 := by
  ring

/-- The sum of the phase and trim doses is the quadratic (a + b)·x² − 2b·D·x + b·D² + cc. -/
theorem accumulated_dose_expanded (x a b cc D H : ℝ) (ha : 0 < a) (hb : 0 < b) (hcc : 0 < cc) (hD : 0 < D)
    (eH : H = a * x ^ 2 + cc + b * (x - D) ^ 2) :
    H = (a + b) * x ^ 2 - 2 * b * D * x + b * D ^ 2 + cc := by
  subst eH
  ring

/-- The accumulated dose equals (a + b)·(x − xc)² + Hmin, with xc = b·D/(a + b) and Hmin = cc + a·b·D²/(a + b). -/
theorem accumulated_dose_vertex_form (x a b cc D H Hmin xc : ℝ) (ha : 0 < a) (hb : 0 < b) (hcc : 0 < cc) (hD : 0 < D)
    (eH : H = a * x ^ 2 + cc + b * (x - D) ^ 2) (eHmin : Hmin = cc + a * b * D ^ 2 / (a + b))
    (exc : xc = b * D / (a + b)) :
    H = (a + b) * (x - xc) ^ 2 + Hmin := by
  subst exc eHmin eH
  field_simp
  ring

/-- At xc = b·D/(a + b), the derivatives with respect to x of the phase dose and of the trim dose above its leakage are equal and opposite. -/
theorem dose_slopes_opposite_at_centre (a b D xc : ℝ) (ha : 0 < a) (hb : 0 < b) (hD : 0 < D) (exc : xc = b * D / (a + b)) :
    deriv (fun x ↦ a * x ^ 2) xc = -deriv (fun x ↦ b * (x - D) ^ 2) xc := by
  subst exc
  have hder1 : HasDerivAt (fun x ↦ a * x ^ 2) _ (b * D / (a + b)) :=
    ((hasDerivAt_id' _).fun_pow 2).const_mul a
  have hder2 : HasDerivAt (fun x ↦ b * (x - D) ^ 2) _ (b * D / (a + b)) :=
    (((hasDerivAt_id' _).sub_const D).fun_pow 2).const_mul b
  rw [hder1.deriv, hder2.deriv]
  field_simp
  ring

/-- At the line centre xc, the phase exposure delivers the dose a·b²·D²/(a + b)². -/
theorem phase_dose_at_centre (a b D xc : ℝ) (ha : 0 < a) (hb : 0 < b) (hD : 0 < D) (exc : xc = b * D / (a + b)) :
    a * xc ^ 2 = a * b ^ 2 * D ^ 2 / (a + b) ^ 2 := by
  subst exc
  field_simp

/-- At the line centre xc, the trim exposure delivers the dose a²·b·D²/(a + b)² above its leakage. -/
theorem trim_dose_above_leakage_at_centre (a b D xc : ℝ) (ha : 0 < a) (hb : 0 < b) (hD : 0 < D) (exc : xc = b * D / (a + b)) :
    b * (xc - D) ^ 2 = a ^ 2 * b * D ^ 2 / (a + b) ^ 2 := by
  subst exc
  field_simp
  ring

end CentreAndWidthOfAGate
